import Mathlib

/-!
# Charge transfer in a model Au–S bond: electronegativity difference and total hardness

An Au–S bond is modelled as a neutral pair of unscreened point charges. An atom with net charge Qe has energy E(Q) = E(0) + XQ + ηQ²/2, with electronegativity X = (Ii + Aa)/2 and hardness η = Ii − Aa; Ii is the ionisation energy, Aa the electron affinity. XA, eA are X, η for Au; XB, eB for S. When x electrons pass from Au to S across bond length d, the Coulomb energy is −Jc·x², with Jc = e²/(4πε₀d). With u = 2Jc, Xs = XB − XA and Hh = eA + eB, the energy is stationary at 1/x = (Hh − u)/Xs. A line fitted to 1/x against u has slope bb and passes through (ub, yb), the weighted means of u and 1/x. Comparison with the model gives Xs = −1/bb and Hh = ub − yb/bb.
-/

open Real

namespace ChargeTransferInAModelAu

/-- With electronegativity (Ii + Aa)/2 and hardness Ii − Aa, the energy difference E(1) − E(0) equals the ionisation energy Ii. -/
theorem cation_energy_difference_eq_ionisation_energy (Ii Aa : ℝ) (hIi : 0 < Ii) (hAa : 0 < Aa) :
    (Ii + Aa) / 2 * 1 + (Ii - Aa) * 1 ^ 2 / 2 = Ii := by
  ring

/-- With electronegativity (Ii + Aa)/2 and hardness Ii − Aa, the energy difference E(0) − E(−1) equals the electron affinity Aa. -/
theorem anion_energy_difference_eq_electron_affinity (Ii Aa : ℝ) (hIi : 0 < Ii) (hAa : 0 < Aa) :
    -((Ii + Aa) / 2 * (-1) + (Ii - Aa) * (-1) ^ 2 / 2) = Aa := by
  ring

/-- When x electrons pass from Au to S, the two atomic energy changes and the Coulomb energy −Jc·x² add up to −(XB − XA)x + (eA + eB − 2Jc)x²/2. -/
theorem charge_transfer_energy_eq_quadratic (x XA XB eA eB Jc : ℝ) (hx : 0 < x) (hXA : 0 < XA) (hXB : 0 < XB) (heA : 0 < eA)
    (heB : 0 < eB) (hJc : 0 < Jc) :
    XA * x + eA * x ^ 2 / 2 + XB * (-x) + eB * (-x) ^ 2 / 2 - Jc * x ^ 2 = (-(XB - XA)) * x + (eA + eB - 2 * Jc) * x ^ 2 / 2 := by
  ring

/-- The derivative of the inferred electronegativity difference −1/bb with respect to the slope bb, taken at bb = −1/Xs, is Xs². -/
theorem deriv_electronegativity_difference_wrt_slope (Xs : ℝ) (hXs : 0 < Xs) (hne : (-1) / Xs ≠ 0) :
    deriv (fun bb ↦ (-1) / bb) ((-1) / Xs) = Xs ^ 2 := by
  have hder : HasDerivAt (fun bb ↦ (-1) / bb) _ ((-1) / Xs) :=
    (hasDerivAt_const _ (-1)).fun_div (hasDerivAt_id' _) (by positivity)
  rw [hder.deriv]
  field_simp
  ring

/-- With ub fixed and the slope held at bb = −1/Xs, the derivative of the inferred total hardness ub − yb/bb with respect to the mean reciprocal charge yb is Xs. -/
theorem deriv_total_hardness_wrt_mean_reciprocal_charge (ub yb Xs : ℝ) (hub : 0 < ub) (hyb : 0 < yb) (hXs : 0 < Xs) (hne : (-1) / Xs ≠ 0) :
    deriv (fun yb ↦ ub - yb / ((-1) / Xs)) yb = Xs := by
  have hder : HasDerivAt (fun yb ↦ ub - yb / ((-1) / Xs)) _ yb :=
    ((hasDerivAt_id' _).div_const ((-1) / Xs)).const_sub ub
  rw [hder.deriv]
  field_simp

/-- With ub fixed and yb held at (Hh − ub)/Xs, the derivative of the inferred total hardness ub − yb/bb with respect to the slope bb, taken at bb = −1/Xs, is Xs(Hh − ub). -/
theorem deriv_total_hardness_wrt_slope (ub Xs Hh : ℝ) (hub : 0 < ub) (hXs : 0 < Xs) (hHh : 0 < Hh) (hne : (-1) / Xs ≠ 0) :
    deriv (fun bb ↦ ub - (Hh - ub) / Xs / bb) ((-1) / Xs) = Xs * (Hh - ub) := by
  have hder : HasDerivAt (fun bb ↦ ub - (Hh - ub) / Xs / bb) _ ((-1) / Xs) :=
    ((hasDerivAt_const _ ((Hh - ub) / Xs)).fun_div (hasDerivAt_id' _) (by positivity)).const_sub ub
  rw [hder.deriv]
  field_simp
  ring

end ChargeTransferInAModelAu
